import Mathlib

/-!
# Steps toward the finite-time uncertainty relation for a driven particle on a ring

An overdamped particle on a ring has drift A and constant diffusion coefficient Ds. Its stationary density ρ carries the constant flux js = Aρ − Ds·ρ′, with local mean velocity v = js/ρ; primes denote derivatives in the position x. The uncertainty relation follows from the Cramér–Rao inequality for the perturbed drift A + th·y, with th dimensionless and y a velocity field.

An Euler step of duration dt has a Gaussian increment z of variance 2·Ds·dt; As and ys are A and y at its start. Vo is an observable's variance, ch its response (the th-derivative of its mean at th = 0), and Fi the Fisher information, the mean square of the score.

The last two theorems use the example ρ = (3 + cos x)/(6π); rt, At and vt are ρ, A and v at x.
-/

open Real

namespace StepsTowardTheFiniteTimeUncertainty

/-- The Gaussian exponent of an Euler step with drift As + th·ys, minus that with drift As, equals th·ys·(z − As·dt)/(2·Ds) − th²·ys²·dt/(4·Ds). Here th, Ds, ys, As and dt are positive. -/
theorem euler_step_log_likelihood_ratio (z th Ds ys As dt : ℝ) (hth : 0 < th) (hDs : 0 < Ds) (hys : 0 < ys) (hAs : 0 < As)
    (hdt : 0 < dt) :
    (-(z - (As + th * ys) * dt) ^ 2) / (4 * Ds * dt) + (z - As * dt) ^ 2 / (4 * Ds * dt) = th * ys * (z - As * dt) / (2 * Ds) - th ^ 2 * ys ^ 2 * dt / (4 * Ds) := by
  field_simp
  ring

/-- For positive variance Vo, response ch and Fisher information Fi, the quadratic Vo − 2λ·ch + λ²·Fi takes the value Vo − ch²/Fi at λ = ch/Fi. -/
theorem cramer_rao_quadratic_at_response_over_fisher_information (Vo ch Fi : ℝ) (hVo : 0 < Vo) (hch : 0 < ch) (hFi : 0 < Fi) :
    Vo - 2 * (ch / Fi) * ch + (ch / Fi) ^ 2 * Fi = Vo - ch ^ 2 / Fi := by
  field_simp
  ring

/-- For the density ρ = (3 + cos x)/(6π) and the drift A under which it carries the flux js > 0, adding th·v to the drift, with th > 0, changes the flux carried by ρ to (1 + th)·js. -/
theorem perturbed_drift_rescales_flux_for_cosine_density (x th Ds js rt At vt : ℝ) (hth : 0 < th) (hDs : 0 < Ds) (hjs : 0 < js) (hne : rt ≠ 0)
    (ert : rt = (3 + cos x) / (6 * π))
    (eAt : At = js / rt + Ds * deriv (fun x ↦ (3 + cos x) / (6 * π)) x / rt)
    (evt : vt = js / rt) :
    (At + th * vt) * rt - Ds * deriv (fun x ↦ (3 + cos x) / (6 * π)) x = (1 + th) * js := by
  subst evt eAt ert
  have hder : HasDerivAt (fun x ↦ (3 + cos x) / (6 * π)) _ x :=
    ((hasDerivAt_id' _).cos.const_add 3).div_const (6 * π)
  rw [hder.deriv]
  grind

/-- For the density ρ = (3 + cos x)/(6π) and the drift A under which it carries the flux js > 0, the local mean velocity v = js/ρ satisfies v·A + Ds·v′ = v². -/
theorem local_velocity_identity_for_cosine_density (x Ds js rt At vt : ℝ) (hDs : 0 < Ds) (hjs : 0 < js) (hne : rt ≠ 0)
    (hne1 : (3 + cos x) / (6 * π) ≠ 0) (ert : rt = (3 + cos x) / (6 * π))
    (eAt : At = js / rt + Ds * deriv (fun x ↦ (3 + cos x) / (6 * π)) x / rt)
    (evt : vt = js / rt) :
    vt * At + Ds * deriv (fun x ↦ js / ((3 + cos x) / (6 * π))) x = vt ^ 2 := by
  subst evt eAt ert
  have hder1 : HasDerivAt (fun x ↦ (3 + cos x) / (6 * π)) _ x :=
    ((hasDerivAt_id' _).cos.const_add 3).div_const (6 * π)
  have hder2 : HasDerivAt (fun x ↦ js / ((3 + cos x) / (6 * π))) _ x :=
    (hasDerivAt_const _ js).fun_div (((hasDerivAt_id' _).cos.const_add 3).div_const (6 * π)) hne1
  rw [hder1.deriv, hder2.deriv]
  field_simp
  ring

end StepsTowardTheFiniteTimeUncertainty
